import Mathlib

/-!
# Oxygen-exchanging phases: potential per non-oxygen atom

A condensed phase of fixed composition exchanges oxygen with a large gas reservoir and keeps its other elements. Temperature and total pressure are fixed, and the gas sets the chemical potential m of atomic oxygen, per mole of O atoms. One formula unit of the phase contains vO oxygen atoms and Nn atoms of other elements. Gf is the Gibbs energy per mole of formula units. All four quantities are taken as positive.

Per mole of all atoms, the Gibbs energy is Gf / (Nn + vO), and the oxygen fraction is vO / (Nn + vO). The open-system potential per mole of non-oxygen atoms is (Gf − vO · m) / Nn.
-/

open Real

namespace OxygenExchangingPhasesPotentialPerNon

/-- Take the Gibbs energy per mole of atoms, subtract the oxygen fraction times the oxygen chemical potential, and divide by the non-oxygen fraction. The result equals the open-system potential per mole of non-oxygen atoms. -/
theorem open_system_potential_from_per_atom_quantities (Gf Nn vO m : ℝ) (hGf : 0 < Gf) (hNn : 0 < Nn) (hvO : 0 < vO) (hm : 0 < m)
    (hne : 1 - vO / (Nn + vO) ≠ 0) :
    (Gf / (Nn + vO) - vO / (Nn + vO) * m) / (1 - vO / (Nn + vO)) = (Gf - vO * m) / Nn := by
  grind

/-- The derivative of the open-system potential per mole of non-oxygen atoms with respect to the oxygen chemical potential is minus the ratio of oxygen to non-oxygen atoms in the phase. -/
theorem deriv_open_system_potential_wrt_oxygen_chemical_potential (Gf Nn vO m : ℝ) (hGf : 0 < Gf) (hNn : 0 < Nn) (hvO : 0 < vO) (hm : 0 < m) :
    deriv (fun m ↦ (Gf - vO * m) / Nn) m = (-vO) / Nn := by
  have hder : HasDerivAt (fun m ↦ (Gf - vO * m) / Nn) _ m :=
    (((hasDerivAt_id' _).const_mul vO).const_sub Gf).div_const Nn
  rw [hder.deriv]
  ring

end OxygenExchangingPhasesPotentialPerNon
